import Mathlib

/-!
# Masks for a row of holes in grouped guiding templates: spacing and counting identities

A row of L holes has pitch P, hole i lying at i·P. It is divided into guiding templates of at most G consecutive holes, each assigned whole to one mask. The nearest hole centres of different templates on one mask must be at least D > P apart, so at least u = ⌈D/P⌉ − 1 holes lie between them.

In the rotation plan, templates are filled from the left with G holes each, numbered from 0, and dealt in turn to kk masks; jj is a template's number.

In any plan, a mask carrying n holes has at least n/G templates, with at least u other holes in each gap. Hence n + (n/G − 1)·u ≤ L, which bounds n by G·(L + u)/(G + u).

The theorems are the algebraic identities behind these counts, with all variables taken as positive reals.
-/

open Real

namespace MasksForARowOfHoles

/-- In the rotation plan, the distance from the last hole of template jj to the first hole of template jj + kk, the next on the same mask, is ((kk − 1)·G + 1)·P. -/
theorem same_mask_template_distance_in_rotation (G P kk jj : ℝ) (hG : 0 < G) (hP : 0 < P) (hkk : 0 < kk) (hjj : 0 < jj) :
    (jj + kk) * G * P - (jj * G + G - 1) * P = ((kk - 1) * G + 1) * P := by
  ring

/-- The period kk·G·P of the rotation, minus the distance (G − 1)·P between the first and last hole centres of a full template, equals ((kk − 1)·G + 1)·P. -/
theorem rotation_period_minus_template_span (G P kk : ℝ) (hG : 0 < G) (hP : 0 < P) (hkk : 0 < kk) :
    kk * G * P - (G - 1) * P = ((kk - 1) * G + 1) * P := by
  ring

/-- The bound n = G·(L + u)/(G + u) on the holes of one mask satisfies the counting condition with equality: n + (n/G − 1)·u = L. -/
theorem holes_per_mask_bound_solves_counting_equation (G u L : ℝ) (hG : 0 < G) (hu : 0 < u) (hL : 0 < L) :
    G * (L + u) / (G + u) + (G * (L + u) / (G + u) / G - 1) * u = L := by
  field_simp
  ring

/-- The number of holes L, divided by the bound G·(L + u)/(G + u) on the holes of one mask, equals (1 + u/G)·L/(L + u). -/
theorem hole_count_divided_by_holes_per_mask_bound (G u L : ℝ) (hG : 0 < G) (hu : 0 < u) (hL : 0 < L) :
    L / (G * (L + u) / (G + u)) = (1 + u / G) * L / (L + u) := by
  field_simp

end MasksForARowOfHoles
